import Mathlib

/-!
# Final temperature of an ideal gas in a rigid manifold filled adiabatically

A rigid manifold of volume V holds an ideal gas at pressure Pᵢ and is filled to pressure P_f from a supply of the same gas at constant temperature. Heat capacities are constant, no heat or shaft work is exchanged, kinetic and potential energies are neglected, and the contents mix to one final temperature T_f. With initial and final amounts nᵢ and n_f, the energy balance is (P_f − Pᵢ)V/(γ − 1) = (n_f − nᵢ)cₚTₛ, where cₚ = γR/(γ − 1) and R is the gas constant. The gas law then gives the filling formula T_f = γTₛ/(1 + x(γTₛ/Tᵢ − 1)).

In the theorems, g is the heat capacity ratio γ, xr is the pressure ratio x = Pᵢ/P_f, ts is the supply temperature Tₛ, and ti is the initial temperature Tᵢ in the manifold. All four are positive.
-/

open Real

namespace FinalTemperatureOfAnIdealGas

/-- For γ ≠ 1 and T_f given by the filling formula, the gain in internal energy, (1 − x)/(γ − 1), equals the enthalpy of the admitted gas, (1/T_f − x/Tᵢ)γTₛ/(γ − 1), both in units of P_f·V. -/
theorem filling_formula_satisfies_energy_balance (g xr ts ti : ℝ) (hg : 0 < g) (hxr : 0 < xr) (hts : 0 < ts) (hti : 0 < ti)
    (hne : g - 1 ≠ 0) :
    (1 - xr) / (g - 1) = ((1 + xr * (g * ts / ti - 1)) / (g * ts) - xr / ti) * g * ts / (g - 1) := by
  field_simp
  ring

/-- The harmonic mean of Tᵢ and γTₛ with weights x and 1 − x equals the filling formula γTₛ/(1 + x(γTₛ/Tᵢ − 1)), provided the denominators are nonzero. -/
theorem weighted_harmonic_mean_eq_filling_formula (g xr ts ti : ℝ) (hg : 0 < g) (hxr : 0 < xr) (hts : 0 < ts) (hti : 0 < ti)
    (hne : xr / ti + (1 - xr) / (g * ts) ≠ 0) (hne1 : 1 + xr * (g * ts / ti - 1) ≠ 0) :
    1 / (xr / ti + (1 - xr) / (g * ts)) = g * ts / (1 + xr * (g * ts / ti - 1)) := by
  field_simp
  ring

/-- When the final pressure equals the initial pressure (x = 1), the filling formula gives the initial temperature Tᵢ. -/
theorem filling_formula_eq_initial_temperature_at_equal_pressures (g ts ti : ℝ) (hg : 0 < g) (hts : 0 < ts) (hti : 0 < ti)
    (hne : 1 + 1 * (g * ts / ti - 1) ≠ 0) :
    g * ts / (1 + 1 * (g * ts / ti - 1)) = ti := by
  field_simp
  ring

end FinalTemperatureOfAnIdealGas
